import Mathlib

/-!
# Survival of a single-error-correcting memory word without scrubbing

A memory word of n bits is protected by a code that corrects one wrong bit. Upsets strike each bit independently as a Poisson process of rate s, and each upset inverts the bit. All bits are right at time t = 0, nothing repairs them, and the word fails as soon as two bits are wrong.

The variable x = s·t is dimensionless time, and all derivatives are with respect to x. The symbols p0 and p1 are the probabilities that the word has not failed and holds zero or one wrong bit. The model gives the rate equations dp0/dx = −n·p0 + p1 and dp1/dx = n·p0 − n·p1. The theorems take the closed forms p0 = exp(−n·x)·cosh(√n·x) and p1 = √n·exp(−n·x)·sinh(√n·x) as given, with n and x positive real numbers. The sum p0 + p1 is the word's survival probability.
-/

open Real

namespace SurvivalOfASingleErrorCorrecting

/-- The closed forms satisfy the rate equation for the probability of zero wrong bits: dp0/dx = −n·p0 + p1. -/
theorem zero_error_probability_satisfies_rate_equation (x n p0 p1 : ℝ) (hx : 0 < x) (hn : 0 < n) (ep0 : p0 = exp ((-n) * x) * cosh (√n * x))
    (ep1 : p1 = √n * exp ((-n) * x) * sinh (√n * x)) :
    deriv (fun x ↦ exp ((-n) * x) * cosh (√n * x)) x = (-n) * p0 + p1 := by
  subst ep1 ep0
  have hder : HasDerivAt (fun x ↦ exp ((-n) * x) * cosh (√n * x)) _ x :=
    ((hasDerivAt_id' _).const_mul (-n)).exp.fun_mul ((hasDerivAt_id' _).const_mul (√n)).cosh
  rw [hder.deriv]
  ring

/-- The closed forms satisfy the rate equation for the probability of one wrong bit: dp1/dx = n·p0 − n·p1. -/
theorem one_error_probability_satisfies_rate_equation (x n p0 p1 : ℝ) (hx : 0 < x) (hn : 0 < n) (ep0 : p0 = exp ((-n) * x) * cosh (√n * x))
    (ep1 : p1 = √n * exp ((-n) * x) * sinh (√n * x)) :
    deriv (fun x ↦ √n * exp ((-n) * x) * sinh (√n * x)) x = n * p0 - n * p1 := by
  subst ep1 ep0
  have hder : HasDerivAt (fun x ↦ √n * exp ((-n) * x) * sinh (√n * x)) _ x :=
    (((hasDerivAt_id' _).const_mul (-n)).exp.const_mul (√n)).fun_mul ((hasDerivAt_id' _).const_mul (√n)).sinh
  rw [hder.deriv]
  grind

/-- For the closed forms, the derivative of the word's survival probability p0 + p1 with respect to x equals −(n − 1)·p1. -/
theorem survival_derivative_proportional_to_one_error_probability (x n p1 : ℝ) (hx : 0 < x) (hn : 0 < n) (ep1 : p1 = √n * exp ((-n) * x) * sinh (√n * x)) :
    deriv (fun x ↦ exp ((-n) * x) * cosh (√n * x) + √n * exp ((-n) * x) * sinh (√n * x)) x = (-(n - 1)) * p1 := by
  subst ep1
  have hder : HasDerivAt (fun x ↦ exp ((-n) * x) * cosh (√n * x) + √n * exp ((-n) * x) * sinh (√n * x)) _ x :=
    (((hasDerivAt_id' _).const_mul (-n)).exp.fun_mul ((hasDerivAt_id' _).const_mul (√n)).cosh).fun_add ((((hasDerivAt_id' _).const_mul (-n)).exp.const_mul (√n)).fun_mul ((hasDerivAt_id' _).const_mul (√n)).sinh)
  rw [hder.deriv]
  grind

end SurvivalOfASingleErrorCorrecting
